import Mathlib

/-!
# Curvature of a coherent film–substrate bilayer at any thickness ratio

A film (thickness tf, biaxial modulus Mf, lattice mismatch em) is coherent with a substrate (ts, Ms). Both are linearly elastic cubic (001) layers, unloaded and slightly bent; z runs from the interface into the film. C11, C12, C44 are a layer's elastic constants, Mb its biaxial modulus. For elastic strain η, pp = (ηxx+ηyy)/2, qq = (ηxx−ηyy)/2, nz = ηzz, nxy = ηxy. The curvature kap, positive for a convex film side, has denominator Del; ezero is the total in-plane strain at the interface. The force per unit width is Pf in the substrate, −Pf in the film.

One route to kap balances forces and moments. The other minimises elastic energy over trial displacements ux = (al1+k1·z)x+(al3+k3·z)y, uy = (al2+k2·z)y+(al3+k3·z)x, uz = −(k1·x²+k2·y²)/2−k3·x·y+W(z), with interface normal strains al1, al2, interface shear al3, curvatures k1, k2, twist k3 and a free function W.
-/

open Real

namespace CurvatureOfACoherentFilmSubstrate

/-- For positive C11 and C12, inserting the normal strain −2·C12·pp/C11 into Hooke's law for an equibiaxial strain pp gives the in-plane stress Mb·pp, with Mb = C11 + C12 − 2·C12²/C11. -/
theorem in_plane_stress_eq_biaxial_modulus_mul_strain (C11 C12 pp Mb : ℝ) (hC11 : 0 < C11) (hC12 : 0 < C12)
    (eMb : Mb = C11 + C12 - 2 * C12 ^ 2 / C11) :
    (C11 + C12) * pp + C12 * ((-2) * C12 * pp / C11) = Mb * pp := by
  subst eMb
  ring

/-- The factor (Mf·tf³ + Ms·ts³)(Mf·tf + Ms·ts) + 3·Mf·Ms·tf·ts·(tf + ts)², which multiplies the curvature in the force and moment route, equals Del. -/
theorem force_balance_bracket_eq_curvature_denominator (Mf Ms tf ts Del : ℝ) (hMf : 0 < Mf) (hMs : 0 < Ms) (htf : 0 < tf) (hts : 0 < ts)
    (eDel : Del = Mf ^ 2 * tf ^ 4 + Ms ^ 2 * ts ^ 4 + 2 * Mf * Ms * tf * ts * (2 * tf ^ 2 + 3 * tf * ts + 2 * ts ^ 2)) :
    (Mf * tf ^ 3 + Ms * ts ^ 3) * (Mf * tf + Ms * ts) + 3 * Mf * Ms * tf * ts * (tf + ts) ^ 2 = Del := by
  subst eDel
  ring

/-- The strain εxx = ∂ux/∂x of the trial displacement is al1 + k1·z. -/
theorem trial_strain_xx (x y z al1 al3 k1 k3 : ℝ) :
    deriv (fun x ↦ (al1 + k1 * z) * x + (al3 + k3 * z) * y) x = al1 + k1 * z := by
  have hder : HasDerivAt (fun x ↦ (al1 + k1 * z) * x + (al3 + k3 * z) * y) _ x :=
    ((hasDerivAt_id' _).const_mul (al1 + k1 * z)).add_const ((al3 + k3 * z) * y)
  rw [hder.deriv]
  ring

/-- The strain εyy = ∂uy/∂y of the trial displacement is al2 + k2·z. -/
theorem trial_strain_yy (x y z al2 al3 k2 k3 : ℝ) :
    deriv (fun y ↦ (al2 + k2 * z) * y + (al3 + k3 * z) * x) y = al2 + k2 * z := by
  have hder : HasDerivAt (fun y ↦ (al2 + k2 * z) * y + (al3 + k3 * z) * x) _ y :=
    ((hasDerivAt_id' _).const_mul (al2 + k2 * z)).add_const ((al3 + k3 * z) * x)
  rw [hder.deriv]
  ring

/-- The in-plane shear strain εxy = (∂ux/∂y + ∂uy/∂x)/2 of the trial displacement is al3 + k3·z. -/
theorem trial_strain_xy (x y z al1 al2 al3 k1 k2 k3 : ℝ) :
    (deriv (fun y ↦ (al1 + k1 * z) * x + (al3 + k3 * z) * y) y + deriv (fun x ↦ (al2 + k2 * z) * y + (al3 + k3 * z) * x) x) / 2 = al3 + k3 * z := by
  have hder1 : HasDerivAt (fun y ↦ (al1 + k1 * z) * x + (al3 + k3 * z) * y) _ y :=
    ((hasDerivAt_id' _).const_mul (al3 + k3 * z)).const_add ((al1 + k1 * z) * x)
  have hder2 : HasDerivAt (fun x ↦ (al2 + k2 * z) * y + (al3 + k3 * z) * x) _ x :=
    ((hasDerivAt_id' _).const_mul (al3 + k3 * z)).const_add ((al2 + k2 * z) * y)
  rw [hder1.deriv, hder2.deriv]
  ring

/-- For the trial displacement with the particular choice W(z) = z³, ∂ux/∂z = −∂uz/∂x, so the transverse shear strain εxz is zero. -/
theorem trial_shear_xz_vanishes_for_cubic_profile (x y z al1 al3 k1 k2 k3 : ℝ) :
    deriv (fun z ↦ (al1 + k1 * z) * x + (al3 + k3 * z) * y) z = -deriv (fun x ↦ (-(k1 * x ^ 2 + k2 * y ^ 2)) / 2 - k3 * x * y + z ^ 3) x := by
  have hder1 : HasDerivAt (fun z ↦ (al1 + k1 * z) * x + (al3 + k3 * z) * y) _ z :=
    ((((hasDerivAt_id' _).const_mul k1).const_add al1).mul_const x).fun_add ((((hasDerivAt_id' _).const_mul k3).const_add al3).mul_const y)
  have hder2 : HasDerivAt (fun x ↦ (-(k1 * x ^ 2 + k2 * y ^ 2)) / 2 - k3 * x * y + z ^ 3) _ x :=
    ((((((hasDerivAt_id' _).fun_pow 2).const_mul k1).add_const (k2 * y ^ 2)).fun_neg.div_const 2).fun_sub (((hasDerivAt_id' _).const_mul k3).mul_const y)).add_const (z ^ 3)
  rw [hder1.deriv, hder2.deriv]
  ring

/-- For the trial displacement with the particular choice W(z) = z³, ∂uy/∂z = −∂uz/∂y, so the transverse shear strain εyz is zero. -/
theorem trial_shear_yz_vanishes_for_cubic_profile (x y z al2 al3 k1 k2 k3 : ℝ) :
    deriv (fun z ↦ (al2 + k2 * z) * y + (al3 + k3 * z) * x) z = -deriv (fun y ↦ (-(k1 * x ^ 2 + k2 * y ^ 2)) / 2 - k3 * x * y + z ^ 3) y := by
  have hder1 : HasDerivAt (fun z ↦ (al2 + k2 * z) * y + (al3 + k3 * z) * x) _ z :=
    ((((hasDerivAt_id' _).const_mul k2).const_add al2).mul_const y).fun_add ((((hasDerivAt_id' _).const_mul k3).const_add al3).mul_const x)
  have hder2 : HasDerivAt (fun y ↦ (-(k1 * x ^ 2 + k2 * y ^ 2)) / 2 - k3 * x * y + z ^ 3) _ y :=
    ((((((hasDerivAt_id' _).fun_pow 2).const_mul k2).const_add (k1 * x ^ 2)).fun_neg.div_const 2).fun_sub ((hasDerivAt_id' _).const_mul (k3 * x))).add_const (z ^ 3)
  rw [hder1.deriv, hder2.deriv]
  ring

/-- For positive C11, C12 and C44, the elastic energy density of a cubic crystal without transverse shear equals Mb·pp² + (C11 − C12)·qq² + C11·(nz + 2·C12·pp/C11)²/2 + 2·C44·nxy². -/
theorem energy_density_completed_square (C11 C12 C44 pp qq nz nxy Mb : ℝ) (hC11 : 0 < C11) (hC12 : 0 < C12) (hC44 : 0 < C44)
    (eMb : Mb = C11 + C12 - 2 * C12 ^ 2 / C11) :
    C11 * ((pp + qq) ^ 2 + (pp - qq) ^ 2 + nz ^ 2) / 2 + C12 * ((pp + qq) * (pp - qq) + (pp - qq) * nz + nz * (pp + qq)) + 2 * C44 * nxy ^ 2 = Mb * pp ^ 2 + (C11 - C12) * qq ^ 2 + C11 * (nz + 2 * C12 * pp / C11) ^ 2 / 2 + 2 * C44 * nxy ^ 2 := by
  subst eMb
  field_simp
  ring

/-- For positive C11 and C12, the biaxial modulus Mb = C11 + C12 − 2·C12²/C11 equals (C11 − C12)(C11 + 2·C12)/C11. -/
theorem biaxial_modulus_factorisation (C11 C12 Mb : ℝ) (hC11 : 0 < C11) (hC12 : 0 < C12)
    (eMb : Mb = C11 + C12 - 2 * C12 ^ 2 / C11) :
    Mb = (C11 - C12) * (C11 + 2 * C12) / C11 := by
  subst eMb
  field_simp
  ring

/-- With the coefficients A = Mf·tf + Ms·ts, B = (Mf·tf² − Ms·ts²)/2 and D = (Mf·tf³ + Ms·ts³)/3 of the energy route, 12(AD − B²), written out, equals Del. -/
theorem twelve_mul_energy_determinant_eq_curvature_denominator (Mf Ms tf ts Del : ℝ) (hMf : 0 < Mf) (hMs : 0 < Ms) (htf : 0 < tf) (hts : 0 < ts)
    (eDel : Del = Mf ^ 2 * tf ^ 4 + Ms ^ 2 * ts ^ 4 + 2 * Mf * Ms * tf * ts * (2 * tf ^ 2 + 3 * tf * ts + 2 * ts ^ 2)) :
    4 * (Mf * tf + Ms * ts) * (Mf * tf ^ 3 + Ms * ts ^ 3) - 3 * (Mf * tf ^ 2 - Ms * ts ^ 2) ^ 2 = Del := by
  subst eDel
  ring

/-- For positive mismatch and the stated closed forms of kap, Pf and ezero, the total in-plane strain at the bottom of the film, em − Pf/(Mf·tf) − kap·tf/2, equals ezero. -/
theorem film_bottom_strain_eq_interface_strain (Mf Ms tf ts em Del kap Pf ezero : ℝ) (hMf : 0 < Mf) (hMs : 0 < Ms) (htf : 0 < tf)
    (hts : 0 < ts) (hem : 0 < em)
    (eDel : Del = Mf ^ 2 * tf ^ 4 + Ms ^ 2 * ts ^ 4 + 2 * Mf * Ms * tf * ts * (2 * tf ^ 2 + 3 * tf * ts + 2 * ts ^ 2))
    (ekap : kap = 6 * Mf * Ms * tf * ts * (tf + ts) * em / Del)
    (ePf : Pf = (Mf * tf ^ 3 + Ms * ts ^ 3) * kap / (6 * (tf + ts)))
    (eezero : ezero = Mf * tf * em * (Mf * tf ^ 3 + 3 * Ms * tf * ts ^ 2 + 4 * Ms * ts ^ 3) / Del) :
    em - Pf / (Mf * tf) - kap * tf / 2 = ezero := by
  subst eezero ePf ekap eDel
  field_simp
  ring

/-- For positive mismatch and the stated closed forms of kap, Pf and ezero, the in-plane strain at the top of the substrate, Pf/(Ms·ts) + kap·ts/2, equals ezero. -/
theorem substrate_top_strain_eq_interface_strain (Mf Ms tf ts em Del kap Pf ezero : ℝ) (hMf : 0 < Mf) (hMs : 0 < Ms) (htf : 0 < tf)
    (hts : 0 < ts) (hem : 0 < em)
    (eDel : Del = Mf ^ 2 * tf ^ 4 + Ms ^ 2 * ts ^ 4 + 2 * Mf * Ms * tf * ts * (2 * tf ^ 2 + 3 * tf * ts + 2 * ts ^ 2))
    (ekap : kap = 6 * Mf * Ms * tf * ts * (tf + ts) * em / Del)
    (ePf : Pf = (Mf * tf ^ 3 + Ms * ts ^ 3) * kap / (6 * (tf + ts)))
    (eezero : ezero = Mf * tf * em * (Mf * tf ^ 3 + 3 * Ms * tf * ts ^ 2 + 4 * Ms * ts ^ 3) / Del) :
    Pf / (Ms * ts) + kap * ts / 2 = ezero := by
  subst eezero ePf ekap eDel
  field_simp
  ring

end CurvatureOfACoherentFilmSubstrate
